import Mathlib

/-!
# Settling time of a one-step crosspoint solver with correlated conductances

An n×n array of fixed linear conductances G, with resistance-free wires, solves a linear system through integrator-like feedback amplifiers of gain-bandwidth w (rad/s). The slowest time constant τ obeys wτ = 1/λ, where λ is the least eigenvalue of D⁻¹G and D is the diagonal matrix of row sums of G.

In the equal-correlation model, G has diagonal entries g₀ (the unit conductance) and off-diagonal entries g₀r, giving λ = (1 − r)/(1 + (n − 1)r). In the finite-range model, the entry in row j and column k is g₀r^|j−k|, and wτ tends to ((1 + r)/(1 − r))² for an infinite array. These expressions are taken as given.

In the theorems, n is the array size, treated as a positive real number, and r is the common correlation or, in the finite-range model, the nearest-neighbour correlation; physically 0 < r < 1.
-/

open Real

namespace SettlingTimeOfAOneStep

/-- In the equal-correlation model, the dimensionless slowest time constant wτ = (1 + (n − 1)r)/(1 − r) equals 1 + nr/(1 − r). -/
theorem equal_correlation_settling_time_closed_form (n r : ℝ) (hn : 0 < n) (hr : 0 < r) (hne : 1 - r ≠ 0) :
    (1 + (n - 1) * r) / (1 - r) = 1 + n * r / (1 - r) := by
  field_simp
  ring

/-- The equal-correlation time wτ = 1 + nr/(1 − r) is exactly the strong-correlation term n/(1 − r) minus the correction n − 1. -/
theorem equal_correlation_settling_time_strong_correlation_form (n r : ℝ) (hn : 0 < n) (hr : 0 < r) (hne : 1 - r ≠ 0) :
    n / (1 - r) - (n - 1) = 1 + n * r / (1 - r) := by
  field_simp
  ring

/-- At array size n = 4/(1 − r), the equal-correlation time wτ = 1 + nr/(1 − r) equals ((1 + r)/(1 − r))², the infinite-array limit of the finite-range model with the same nearest-neighbour correlation r. -/
theorem equal_correlation_time_meets_finite_range_limit (r : ℝ) (hr : 0 < r) (hne : 1 - r ≠ 0) :
    1 + 4 / (1 - r) * r / (1 - r) = ((1 + r) / (1 - r)) ^ 2 := by
  field_simp
  ring

end SettlingTimeOfAOneStep
